import Mathlib

/-!
# Excess noise factor of an electron-multiplying register

An electron packet passes through S stages of an electron-multiplying register. In each stage, every entering electron independently creates one new electron by impact ionisation with the same probability q, where 0 < q < 1. New electrons multiply only from the next stage on, and none are lost or otherwise added. For one electron entering a stage, the number leaving has mean 1 − q + 2q and second moment 1 − q + 4q.

The symbol y is the mean gain of the whole register, (1 + q)^S. The excess noise factor F² is the second moment of the single-electron gain divided by y². The laws of total expectation and total variance give F² = 1 + (1 − q)(y − 1)/((1 + q)y), which is taken as given here. The theorems are algebraic identities, stated for any positive q and y.
-/

open Real

namespace ExcessNoiseFactorOfAnElectron

/-- For one electron entering a stage, the variance of the number leaving, written as the second moment 1 − q + 4q minus the square of the mean 1 − q + 2q, equals q(1 − q). -/
theorem single_stage_variance (q : ℝ) (hq : 0 < q) :
    1 - q + 4 * q - (1 - q + 2 * q) ^ 2 = q * (1 - q) := by
  ring

/-- With the excess noise factor given by F² = 1 + (1 − q)(y − 1)/((1 + q)y), the difference 2 − F² equals the sum of 2q/(1 + q) and (1 − q)/((1 + q)y). -/
theorem two_minus_excess_noise_factor (q y : ℝ) (hq : 0 < q) (hy : 0 < y) :
    2 - (1 + (1 - q) * (y - 1) / ((1 + q) * y)) = 2 * q / (1 + q) + (1 - q) / ((1 + q) * y) := by
  field_simp
  ring

end ExcessNoiseFactorOfAnElectron
